import Mathlib

/-!
# Field onset and threshold shift of a sharp hole-trap level in a gate dielectric

A gate dielectric of thickness d and absolute permittivity ep holds initially neutral hole traps of uniform number density n; q is the elementary charge. Under stress, f is the oxide field (oxide voltage over d). Neglecting trapped-charge feedback, the traps' single level follows the potential of this uniform field, lying D below the channel Fermi level at the silicon interface; x is depth from that interface. kc and ke are constant hole capture and emission rates, and ts is the stress time. The equilibrium hole occupation is 1/(1 + exp(−y)), where y is the level's height above the Fermi level divided by k_BT. In equilibrium at zero temperature, the threshold-voltage shift has magnitude vn·(1 − f0/f)² for f above the onset field f0 = D/(q·d); vn = q·n·d²/(2·ep) is the magnitude with all traps charged.
-/

open Real

namespace FieldOnsetAndThresholdShiftOf

/-- The trap level relative to the channel Fermi level at depth x, −D + q·f·x, equals q·f·(x − x₀), with the crossing depth x₀ = D/(q·f). -/
theorem trap_level_in_terms_of_crossing_depth (x q D f : ℝ) (hx : 0 < x) (hq : 0 < q) (hD : 0 < D) (hf : 0 < f) :
    (-D) + q * f * x = q * f * (x - D / (q * f)) := by
  field_simp
  ring

/-- The occupation P = kc/(kc + ke)·(1 − exp(−(kc + ke)·ts)) satisfies the two-state rate equation dP/dts = kc·(1 − P) − ke·P. -/
theorem occupation_satisfies_rate_equation (kc ke ts : ℝ) (hkc : 0 < kc) (hke : 0 < ke) (hts : 0 < ts) :
    deriv (fun ts ↦ kc / (kc + ke) * (1 - exp ((-(kc + ke)) * ts))) ts = kc * (1 - kc / (kc + ke) * (1 - exp ((-(kc + ke)) * ts))) - ke * kc / (kc + ke) * (1 - exp ((-(kc + ke)) * ts)) := by
  have hder : HasDerivAt (fun ts ↦ kc / (kc + ke) * (1 - exp ((-(kc + ke)) * ts))) _ ts :=
    (((hasDerivAt_id' _).const_mul (-(kc + ke))).exp.const_sub 1).const_mul (kc / (kc + ke))
  rw [hder.deriv]
  field_simp
  ring

/-- The above-onset expression for the threshold-shift magnitude, vn·(1 − f0/f)², has the derivative 2·vn·f0·(f − f0)/f³ with respect to the field f. -/
theorem threshold_shift_field_derivative (f f0 vn : ℝ) (hf : 0 < f) (hf0 : 0 < f0) (hvn : 0 < vn) :
    deriv (fun f ↦ vn * (1 - f0 / f) ^ 2) f = 2 * vn * f0 * (f - f0) / f ^ 3 := by
  have hder : HasDerivAt (fun f ↦ vn * (1 - f0 / f) ^ 2) _ f :=
    ((((hasDerivAt_const _ f0).fun_div (hasDerivAt_id' _) (by positivity)).const_sub 1).fun_pow 2).const_mul vn
  rw [hder.deriv]
  grind

/-- At the field f = 3·f0/2, the slope of the threshold-shift magnitude vn·(1 − f0/f)² with respect to f is 8·vn/(27·f0). -/
theorem threshold_shift_slope_at_three_halves_onset_field (f0 vn : ℝ) (hf0 : 0 < f0) (hvn : 0 < vn) :
    deriv (fun f ↦ vn * (1 - f0 / f) ^ 2) (3 * f0 / 2) = 8 * vn / (27 * f0) := by
  have hder : HasDerivAt (fun f ↦ vn * (1 - f0 / f) ^ 2) _ (3 * f0 / 2) :=
    ((((hasDerivAt_const _ f0).fun_div (hasDerivAt_id' _) (by positivity)).const_sub 1).fun_pow 2).const_mul vn
  rw [hder.deriv]
  field_simp
  ring

/-- The derivative of ln(1 + exp(y)) with respect to y is the equilibrium hole occupation 1/(1 + exp(−y)). -/
theorem equilibrium_occupation_antiderivative (y : ℝ) :
    deriv (fun y ↦ log (1 + exp y)) y = 1 / (1 + exp (-y)) := by
  have hder : HasDerivAt (fun y ↦ log (1 + exp y)) _ y :=
    ((hasDerivAt_id' _).exp.const_add 1).log (by positivity)
  rw [hder.deriv]
  simp only [Real.exp_add, Real.exp_sub, Real.exp_neg]
  field_simp
  ring

/-- With vn = q·n·d²/(2·ep) and f0 = D/(q·d), the charge-feedback parameter, defined as the slope 8·vn/(27·f0) divided by the thickness d, equals 4·q²·n·d²/(27·ep·D). -/
theorem feedback_parameter_in_layer_and_trap_parameters (d q n ep D : ℝ) (hd : 0 < d) (hq : 0 < q) (hn : 0 < n) (hep : 0 < ep) (hD : 0 < D) :
    8 * (q * n * d ^ 2 / (2 * ep)) / (27 * (D / (q * d)) * d) = 4 * q ^ 2 * n * d ^ 2 / (27 * ep * D) := by
  field_simp
  ring

end FieldOnsetAndThresholdShiftOf
